import Mathlib

/-!
# Optimal heat current and Hamiltonian density for temperature fluctuations in a wire

A wire is modelled as a Kipnis–Marchioro–Presutti (KMP) chain. Position x, time t and local temperature q are dimensionless, with q = 1 at both contacts. Macroscopic fluctuation theory assigns a history the action ∫∫ (j + D ∂q/∂x)²/(2σ) dx dt, where j is the heat current, D the diffusivity and σ the noise strength. For this chain D = 1 and σ = 2q². A multiplier p enforces energy conservation, adding the term −j ∂p/∂x to the integrand. The Hamiltonian density is σ(∂p/∂x)²/2 − D(∂q/∂x)(∂p/∂x).

In the theorems, jc is j, Dd is D, sg is σ, qx is ∂q/∂x and px is ∂p/∂x. The symbol qs is the value of the profile q = 1 + amp·sin(πx)·exp(π²(t − 1)), the time-reversed slowest relaxation mode, whose amplitude at t = 1 is amp.
-/

open Real

namespace OptimalHeatCurrentAndHamiltonianDensity

/-- For positive Dd, sg, qx and px, the action density with the multiplier term, (jc + Dd·qx)²/(2·sg) − px·jc, has zero derivative with respect to the current jc at jc = −Dd·qx + sg·px. -/
theorem action_density_stationary_at_optimal_current (Dd sg qx px : ℝ) (hDd : 0 < Dd) (hsg : 0 < sg) (hqx : 0 < qx) (hpx : 0 < px) :
    deriv (fun jc ↦ (jc + Dd * qx) ^ 2 / (2 * sg) - px * jc) ((-Dd) * qx + sg * px) = 0 := by
  have hder : HasDerivAt (fun jc ↦ (jc + Dd * qx) ^ 2 / (2 * sg) - px * jc) _ ((-Dd) * qx + sg * px) :=
    ((((hasDerivAt_id' _).add_const (Dd * qx)).fun_pow 2).div_const (2 * sg)).fun_sub ((hasDerivAt_id' _).const_mul px)
  rw [hder.deriv]
  field_simp
  ring

/-- For positive Dd, sg, qx and px, the action density with the multiplier term, evaluated at the current −Dd·qx + sg·px, equals minus the Hamiltonian density sg·px²/2 − Dd·qx·px. -/
theorem action_density_at_optimal_current_eq_neg_hamiltonian_density (Dd sg qx px : ℝ) (hDd : 0 < Dd) (hsg : 0 < sg) (hqx : 0 < qx) (hpx : 0 < px) :
    ((-Dd) * qx + sg * px + Dd * qx) ^ 2 / (2 * sg) - px * ((-Dd) * qx + sg * px) = -(sg * px ^ 2 / 2 - Dd * qx * px) := by
  field_simp
  ring

/-- For the profile q = 1 + amp·sin(πx)·exp(π²(t − 1)) with p = 1 − 1/q and σ = 2q², the equality σ(∂p/∂x)²/2 = (∂q/∂x)(∂p/∂x) holds wherever x, t and amp are positive and q ≠ 0. That is, the Hamiltonian density with D = 1 vanishes there. -/
theorem hamiltonian_density_vanishes_on_sine_profile (x t amp qs : ℝ) (hx : 0 < x) (ht : 0 < t) (hamp : 0 < amp)
    (hne : 1 + amp * sin (π * x) * exp (π ^ 2 * (t - 1)) ≠ 0)
    (eqs : qs = 1 + amp * sin (π * x) * exp (π ^ 2 * (t - 1))) :
    2 * qs ^ 2 * (deriv (fun x ↦ 1 - 1 / (1 + amp * sin (π * x) * exp (π ^ 2 * (t - 1)))) x) ^ 2 / 2 = deriv (fun x ↦ 1 + amp * sin (π * x) * exp (π ^ 2 * (t - 1))) x * deriv (fun x ↦ 1 - 1 / (1 + amp * sin (π * x) * exp (π ^ 2 * (t - 1)))) x := by
  subst eqs
  have hder1 : HasDerivAt (fun x ↦ 1 - 1 / (1 + amp * sin (π * x) * exp (π ^ 2 * (t - 1)))) _ x :=
    ((hasDerivAt_const _ 1).fun_div (((((hasDerivAt_id' _).const_mul π).sin.const_mul amp).mul_const (exp (π ^ 2 * (t - 1)))).const_add 1) hne).const_sub 1
  have hder2 : HasDerivAt (fun x ↦ 1 + amp * sin (π * x) * exp (π ^ 2 * (t - 1))) _ x :=
    ((((hasDerivAt_id' _).const_mul π).sin.const_mul amp).mul_const (exp (π ^ 2 * (t - 1)))).const_add 1
  rw [hder1.deriv, hder2.deriv]
  field_simp
  ring

end OptimalHeatCurrentAndHamiltonianDensity
